import Mathlib

/-!
# Stimulated desorption with single and gamma-distributed cross sections

An electron beam uniformly strikes a surface and releases adsorbed molecules. Each molecule has a fixed desorption cross section s, and while adsorbed it is released with probability s per unit dose. Nothing is resupplied or lost in other ways. The dose D is the number of incident electrons per unit area, and exp(−s·D) is the probability that a molecule is still adsorbed after dose D.

Two surfaces with the same initial number of molecules per unit area are compared. On one, the cross sections follow a gamma distribution with shape k and scale c; on the other, every molecule has the mean cross section k·c. The yield is the expected number of molecules released per incident electron. With x = c·D, the natural logarithm of the first surface's yield divided by the second's is k·x − (k + 1)·log(1 + x).
-/

open Real

namespace StimulatedDesorptionWithSingleAndGamma

/-- The derivative of a molecule's survival probability exp(−s·D) with respect to the dose D is −s times that probability. -/
theorem deriv_survival_probability_wrt_dose (s D : ℝ) (hs : 0 < s) (hD : 0 < D) :
    deriv (fun D ↦ exp ((-s) * D)) D = (-s) * exp ((-s) * D) := by
  have hder : HasDerivAt (fun D ↦ exp ((-s) * D)) _ D :=
    ((hasDerivAt_id' _).const_mul (-s)).exp
  rw [hder.deriv]
  ring

/-- The derivative of the logarithm of the yield ratio, distributed to single cross section, with respect to the scaled dose x is k − (k + 1)/(1 + x). -/
theorem deriv_log_yield_ratio_wrt_scaled_dose (k x : ℝ) (hk : 0 < k) (hx : 0 < x) :
    deriv (fun x ↦ k * x - (k + 1) * log (1 + x)) x = k - (k + 1) / (1 + x) := by
  have hder : HasDerivAt (fun x ↦ k * x - (k + 1) * log (1 + x)) _ x :=
    ((hasDerivAt_id' _).const_mul k).fun_sub ((((hasDerivAt_id' _).const_add 1).log (by positivity)).const_mul (k + 1))
  rw [hder.deriv]
  ring

end StimulatedDesorptionWithSingleAndGamma
